import Mathlib

/-!
# Gain and differential gain in a quantum well with unequal masses

A neutral, undoped quantum well has one conduction and one valence subband, both parabolic, with spin degeneracy 2 and each in quasi-equilibrium at temperature T. Optical transitions conserve the in-plane wave number k. The conduction mass is m, the valence mass r·m, and hb is the reduced Planck constant. En is the electron energy above the conduction edge, x is En/(k_B T), and eta is the electron quasi-Fermi level measured from that edge, divided by k_B T. The sheet density of electrons, equal to that of holes, is u·m·k_B T/(π·hb²). The band edges are occupied by electrons with probability 1 − exp(−u) and by holes with probability 1 − exp(−u/r). At transparency, where the peak gain vanishes, these add up to 1; p is then the hole occupation and 1 − p the electron occupation, and r = log p / log(1 − p).
-/

open Real

namespace GainAndDifferentialGainInA

/-- The number of conduction states per unit area below the energy En, 2·m·En/hb² divided by 2π, has the derivative m/(π·hb²) with respect to En. This density of states does not depend on the energy. -/
theorem density_of_states_from_state_count (m hb En : ℝ) (hm : 0 < m) (hhb : 0 < hb) (hEn : 0 < En) :
    deriv (fun En ↦ 2 * m * En / hb ^ 2 / (2 * π)) En = m / (π * hb ^ 2) := by
  have hder : HasDerivAt (fun En ↦ 2 * m * En / hb ^ 2 / (2 * π)) _ En :=
    (((hasDerivAt_id' _).const_mul (2 * m)).div_const (hb ^ 2)).div_const (2 * π)
  rw [hder.deriv]
  ring

/-- The derivative of −log(1 + exp(eta − x)) with respect to x is the Fermi occupation 1/(1 + exp(x − eta)). -/
theorem antiderivative_of_fermi_occupation (x eta : ℝ) (hx : 0 < x) (heta : 0 < eta) :
    deriv (fun x ↦ -log (1 + exp (eta - x))) x = 1 / (1 + exp (x - eta)) := by
  have hder : HasDerivAt (fun x ↦ -log (1 + exp (eta - x))) _ x :=
    ((((hasDerivAt_id' _).const_sub eta).exp.const_add 1).log (by positivity)).fun_neg
  rw [hder.deriv]
  simp only [Real.exp_add, Real.exp_sub, Real.exp_neg]
  field_simp
  ring

/-- The kinetic energies of an electron and a hole with the same wave number k add up to that of a single particle with the reduced mass m·r/(1 + r). -/
theorem kinetic_energies_combine_to_reduced_mass (r m hb k : ℝ) (hr : 0 < r) (hm : 0 < m) (hhb : 0 < hb) (hk : 0 < k) :
    hb ^ 2 * k ^ 2 / (2 * m) + hb ^ 2 * k ^ 2 / (2 * r * m) = hb ^ 2 * k ^ 2 / (2 * (r / (1 + r)) * m) := by
  field_simp
  ring

/-- The sum of the two edge occupations minus one, 1 − exp(−u) − exp(−u/r), has the derivative exp(−u) + exp(−u/r)/r with respect to the scaled density u. -/
theorem derivative_of_edge_inversion_by_density (u r : ℝ) (hu : 0 < u) (hr : 0 < r) :
    deriv (fun u ↦ 1 - exp (-u) - exp ((-u) / r)) u = exp (-u) + exp ((-u) / r) / r := by
  have hder : HasDerivAt (fun u ↦ 1 - exp (-u) - exp ((-u) / r)) _ u :=
    ((hasDerivAt_id' _).fun_neg.exp.const_sub 1).fun_sub ((hasDerivAt_id' _).fun_neg.div_const r).exp
  rw [hder.deriv]
  ring

/-- The factor (r·p + 1 − p)/(1 + r), which carries the mass dependence of the differential gain at transparency, equals (p·log p + (1 − p)·log(1 − p))/(log p + log(1 − p)) when r is log p / log(1 − p). -/
theorem slope_factor_in_terms_of_hole_occupation (p : ℝ) (hp : 0 < p) (hne : 1 + log p / log (1 - p) ≠ 0) (hne1 : log (1 - p) ≠ 0)
    (hne2 : log p + log (1 - p) ≠ 0) :
    (log p / log (1 - p) * p + 1 - p) / (1 + log p / log (1 - p)) = (p * log p + (1 - p) * log (1 - p)) / (log p + log (1 - p)) := by
  grind

end GainAndDifferentialGainInA
